import Mathlib

/-!
# Cost and stepwise growth of a circular assist dot on a mask

A circular assist dot lies on a lithography mask, separate from all other features. The imaging part of the mask's cost falls by gain for every unit of area the dot covers, and a regularisation term adds pen for every unit length of its boundary. Both are positive, and gain is uniform over the region of the dot. The cost of a dot of radius r, relative to no dot, is therefore 2π·pen·r − π·gain·r². Its stationary point is the critical radius pen/gain, written rc in the last theorem. An optimiser changes the radius in finite steps, each taking r to r + st·(1 − rc/r), where st is the distance a straight edge moves in one step.
-/

open Real

namespace CostAndStepwiseGrowthOfA

/-- A dot of the critical radius pen/gain has the cost π·pen²/gain relative to no dot. -/
theorem cost_at_critical_radius (pen gain : ℝ) (hpen : 0 < pen) (hgain : 0 < gain) :
    2 * π * pen * (pen / gain) - π * gain * (pen / gain) ^ 2 = π * pen ^ 2 / gain := by
  field_simp
  ring

/-- A dot of twice the critical radius costs exactly as much as no dot. -/
theorem cost_zero_at_twice_critical_radius (pen gain : ℝ) (hpen : 0 < pen) (hgain : 0 < gain) :
    2 * π * pen * (2 * pen / gain) - π * gain * (2 * pen / gain) ^ 2 = 0 := by
  field_simp
  ring

/-- At the critical radius, the derivative of the radius after one step with respect to the radius before it is 1 + st/rc. -/
theorem deriv_radius_step_at_critical_radius (st rc : ℝ) (hst : 0 < st) (hrc : 0 < rc) :
    deriv (fun r ↦ r + st * (1 - rc / r)) rc = 1 + st / rc := by
  have hder : HasDerivAt (fun r ↦ r + st * (1 - rc / r)) _ rc :=
    (hasDerivAt_id' _).fun_add ((((hasDerivAt_const _ rc).fun_div (hasDerivAt_id' _) (by positivity)).const_sub 1).const_mul st)
  rw [hder.deriv]
  field_simp
  ring

end CostAndStepwiseGrowthOfA
